import Mathlib

/-!
# Threshold spread of SRAM cells from the mean and slowest-cell currents

The read current of an SRAM cell is set by a transistor in subthreshold and varies with the threshold shift x as exp(−x/(nV)), where V = k_BT/q is the thermal voltage and n a constant of the transistor. The shifts are independent and Gaussian with mean zero and standard deviation σ. The slowest cell of an array has the current b and is assigned the shift x = yσ. The mean current of a second array of the same size and design is a. L = ln(a/b) is the logarithm of the current ratio, and S = σ/(nV) is the scaled threshold spread, given by the positive root of S²/2 + yS = L.
-/

open Real

namespace ThresholdSpreadOfSramCellsFrom

/-- At a fixed assigned position y of the slowest cell, the derivative of the scaled threshold spread S with respect to the logarithmic current ratio L is 1/(S + y). -/
theorem deriv_scaled_spread_wrt_log_current_ratio (y L S : ℝ) (hy : 0 < y) (hL : 0 < L) (hne : S + y ≠ 0)
    (eS : S = (-y) + √(y ^ 2 + 2 * L)) :
    deriv (fun L ↦ (-y) + √(y ^ 2 + 2 * L)) L = 1 / (S + y) := by
  subst eS
  have hder : HasDerivAt (fun L ↦ (-y) + √(y ^ 2 + 2 * L)) _ L :=
    ((((hasDerivAt_id' _).const_mul 2).const_add (y ^ 2)).sqrt (by positivity)).const_add (-y)
  rw [hder.deriv]
  ring

/-- At a fixed mean current a, the derivative of the logarithmic current ratio ln(a/b) with respect to the slowest cell's current b is −1/b. -/
theorem deriv_log_current_ratio_wrt_slowest_cell_current (a b : ℝ) (ha : 0 < a) (hb : 0 < b) :
    deriv (fun b ↦ log (a / b)) b = (-1) / b := by
  have hder : HasDerivAt (fun b ↦ log (a / b)) _ b :=
    ((hasDerivAt_const _ a).fun_div (hasDerivAt_id' _) (by positivity)).log (by positivity)
  rw [hder.deriv]
  field_simp
  ring

end ThresholdSpreadOfSramCellsFrom
